import Mathlib

/-!
# Nickel levels in counter-doped germanium: Hall readings and error factors

Germanium contains nickel, a double acceptor, and fully ionised shallow donors. Free carriers are few, and each slice has only two neighbouring nickel charge states. Two p-type slices with the same nickel concentration Nf have donor concentrations a1, a2 and hole concentrations h1, h2. Pf is the hole concentration times the ratio of singly charged to neutral nickel. An n-type slice has donor concentration a3, electron concentration e3 and nickel concentration n0. Mf is the electron concentration times the ratio of singly to doubly charged nickel. r is the donor-to-nickel concentration ratio. Et is an acceptor level's distance from the valence (or conduction) band edge, tt the temperature, kk Boltzmann's constant. cc·tt^(3/2) is the band's effective density of states times the degeneracy ratio of singly charged to neutral (or doubly charged) nickel, divided by Pf (or Mf).
-/

open Real

namespace NickelLevelsInCounterDopedGermanium

/-- With Pf computed from both p-type slices and Nf then computed from the first, the second slice satisfies h2·a2 = Pf·(Nf − a2). -/
theorem second_slice_satisfies_first_step_equation (a1 a2 h1 h2 Pf Nf : ℝ) (ha1 : 0 < a1) (ha2 : 0 < a2) (hh1 : 0 < h1) (hh2 : 0 < h2)
    (hne : a2 - a1 ≠ 0) (hne1 : Pf ≠ 0) (ePf : Pf = (h1 * a1 - h2 * a2) / (a2 - a1))
    (eNf : Nf = a1 + h1 * a1 / Pf) :
    h2 * a2 = Pf * (Nf - a2) := by
  subst eNf ePf
  grind

/-- The derivative of the level's distance from the band edge with respect to temperature, at fixed cc, is Et/tt + 3·kk/2. -/
theorem temperature_derivative_of_level_distance (tt cc kk Et : ℝ) (htt : 0 < tt) (hcc : 0 < cc) (hkk : 0 < kk)
    (eEt : Et = kk * tt * log (cc * (√tt) ^ 3)) :
    deriv (fun tt ↦ kk * tt * log (cc * (√tt) ^ 3)) tt = Et / tt + 3 * kk / 2 := by
  subst eEt
  have hder : HasDerivAt (fun tt ↦ kk * tt * log (cc * (√tt) ^ 3)) _ tt :=
    ((hasDerivAt_id' _).const_mul kk).fun_mul (((((hasDerivAt_id' _).sqrt (by positivity)).fun_pow 3).const_mul cc).log (by positivity))
  rw [hder.deriv]
  grind

end NickelLevelsInCounterDopedGermanium
